import Mathlib

/-!
# Sampling errors of the anticorrelation and variance of opposite resist line edges

The two edges of a resist line fluctuate with equal variance σₓ², both displacements counted positive in the same direction. AA is the variance of the line width, and BB is four times the variance of the centre position; both are positive. Then σₓ² = (AA + BB)/4, and the anticorrelation (minus the correlation coefficient of the edges) is q = (AA − BB)/(AA + BB). The displacements are taken as jointly Gaussian and are measured in a large number N of independent cross-sections. The relative errors of AA and BB are then independent, each with variance 2/N. In first-order error propagation, the left side of each theorem is N times a variance or covariance, its factor 2 coming from 2/N. The theorems prove the calculus identities that evaluate these expressions. Each derivative is taken in AA or BB with the other fixed; log is the natural logarithm.
-/

open Real

namespace SamplingErrorsOfTheAnticorrelationAnd

/-- For the anticorrelation q, 2[(AA ∂q/∂AA)² + (BB ∂q/∂BB)²] = (1 − q²)². The left side is the first-order expression for N·Var(q). -/
theorem anticorrelation_squared_sensitivity_sum (AA BB : ℝ) (hAA : 0 < AA) (hBB : 0 < BB) :
    2 * ((AA * deriv (fun AA ↦ (AA - BB) / (AA + BB)) AA) ^ 2 + (BB * deriv (fun BB ↦ (AA - BB) / (AA + BB)) BB) ^ 2) = (1 - ((AA - BB) / (AA + BB)) ^ 2) ^ 2 := by
  have hder1 : HasDerivAt (fun AA ↦ (AA - BB) / (AA + BB)) _ AA :=
    ((hasDerivAt_id' _).sub_const BB).fun_div ((hasDerivAt_id' _).add_const BB) (by positivity)
  have hder2 : HasDerivAt (fun BB ↦ (AA - BB) / (AA + BB)) _ BB :=
    ((hasDerivAt_id' _).const_sub AA).fun_div ((hasDerivAt_id' _).const_add AA) (by positivity)
  rw [hder1.deriv, hder2.deriv]
  field_simp
  ring

/-- For the edge variance σₓ², 2[(AA ∂ln σₓ²/∂AA)² + (BB ∂ln σₓ²/∂BB)²] = 1 + q². The left side is the first-order expression for N·Var(ln σₓ²). -/
theorem log_edge_variance_squared_sensitivity_sum (AA BB : ℝ) (hAA : 0 < AA) (hBB : 0 < BB) :
    2 * ((AA * deriv (fun AA ↦ log ((AA + BB) / 4)) AA) ^ 2 + (BB * deriv (fun BB ↦ log ((AA + BB) / 4)) BB) ^ 2) = 1 + ((AA - BB) / (AA + BB)) ^ 2 := by
  have hder1 : HasDerivAt (fun AA ↦ log ((AA + BB) / 4)) _ AA :=
    (((hasDerivAt_id' _).add_const BB).div_const 4).log (by positivity)
  have hder2 : HasDerivAt (fun BB ↦ log ((AA + BB) / 4)) _ BB :=
    (((hasDerivAt_id' _).const_add AA).div_const 4).log (by positivity)
  rw [hder1.deriv, hder2.deriv]
  field_simp
  ring

/-- For the anticorrelation q and the edge variance σₓ², 2[AA² (∂q/∂AA)(∂ln σₓ²/∂AA) + BB² (∂q/∂BB)(∂ln σₓ²/∂BB)] = q(1 − q²). The left side is the first-order expression for N·Cov(q, ln σₓ²). -/
theorem anticorrelation_log_edge_variance_sensitivity_product_sum (AA BB : ℝ) (hAA : 0 < AA) (hBB : 0 < BB) :
    2 * (AA ^ 2 * deriv (fun AA ↦ (AA - BB) / (AA + BB)) AA * deriv (fun AA ↦ log ((AA + BB) / 4)) AA + BB ^ 2 * deriv (fun BB ↦ (AA - BB) / (AA + BB)) BB * deriv (fun BB ↦ log ((AA + BB) / 4)) BB) = (AA - BB) / (AA + BB) * (1 - ((AA - BB) / (AA + BB)) ^ 2) := by
  have hder1 : HasDerivAt (fun AA ↦ (AA - BB) / (AA + BB)) _ AA :=
    ((hasDerivAt_id' _).sub_const BB).fun_div ((hasDerivAt_id' _).add_const BB) (by positivity)
  have hder2 : HasDerivAt (fun AA ↦ log ((AA + BB) / 4)) _ AA :=
    (((hasDerivAt_id' _).add_const BB).div_const 4).log (by positivity)
  have hder3 : HasDerivAt (fun BB ↦ (AA - BB) / (AA + BB)) _ BB :=
    ((hasDerivAt_id' _).const_sub AA).fun_div ((hasDerivAt_id' _).const_add AA) (by positivity)
  have hder4 : HasDerivAt (fun BB ↦ log ((AA + BB) / 4)) _ BB :=
    (((hasDerivAt_id' _).const_add AA).div_const 4).log (by positivity)
  rw [hder1.deriv, hder2.deriv, hder3.deriv, hder4.deriv]
  field_simp
  ring

end SamplingErrorsOfTheAnticorrelationAnd
